import Mathlib

/-!
# Velocity disturbances of two opposed electron beams in a growing field

Two cold electron beams of equal density move through each other along the x axis with unperturbed velocities +v and −v. Motion and electric field are along x, the electrons are nonrelativistic and collisions are left out. Disturbances are small, so Newton's law is kept to first order in them.

The electric field E is a standing wave with a growing amplitude. It gives an electron, of charge −e and mass m, the acceleration −eE/m = −f·exp(g·t)·sin(k·x). Here x is the position, t the time, k the wave number, g the growth rate of the amplitude, and f the amplitude of eE/m at t = 0. The velocity disturbance of a beam is the deviation of its velocity from +v or −v.
-/

open Real

namespace VelocityDisturbancesOfTwoOpposedElectron

/-- For the beam with velocity +v, the velocity disturbance f/(g² + k²v²)·exp(g·t)·(k·v·cos(k·x) − g·sin(k·x)) satisfies the linearized Newton equation in the growing field. -/
theorem forward_beam_velocity_satisfies_linearized_newton (x t k v g f : ℝ) (hx : 0 < x) (ht : 0 < t) (hk : 0 < k) (hv : 0 < v) (hg : 0 < g)
    (hf : 0 < f) :
    deriv (fun t ↦ f / (g ^ 2 + k ^ 2 * v ^ 2) * exp (g * t) * (k * v * cos (k * x) - g * sin (k * x))) t + v * deriv (fun x ↦ f / (g ^ 2 + k ^ 2 * v ^ 2) * exp (g * t) * (k * v * cos (k * x) - g * sin (k * x))) x = (-f) * exp (g * t) * sin (k * x) := by
  have hder1 : HasDerivAt (fun t ↦ f / (g ^ 2 + k ^ 2 * v ^ 2) * exp (g * t) * (k * v * cos (k * x) - g * sin (k * x))) _ t :=
    (((hasDerivAt_id' _).const_mul g).exp.const_mul (f / (g ^ 2 + k ^ 2 * v ^ 2))).mul_const (k * v * cos (k * x) - g * sin (k * x))
  have hder2 : HasDerivAt (fun x ↦ f / (g ^ 2 + k ^ 2 * v ^ 2) * exp (g * t) * (k * v * cos (k * x) - g * sin (k * x))) _ x :=
    ((((hasDerivAt_id' _).const_mul k).cos.const_mul (k * v)).fun_sub (((hasDerivAt_id' _).const_mul k).sin.const_mul g)).const_mul (f / (g ^ 2 + k ^ 2 * v ^ 2) * exp (g * t))
  rw [hder1.deriv, hder2.deriv]
  field_simp
  ring

/-- For the beam with velocity −v, the velocity disturbance f/(g² + k²v²)·exp(g·t)·(−k·v·cos(k·x) − g·sin(k·x)) satisfies the linearized Newton equation in the same field. -/
theorem backward_beam_velocity_satisfies_linearized_newton (x t k v g f : ℝ) (hx : 0 < x) (ht : 0 < t) (hk : 0 < k) (hv : 0 < v) (hg : 0 < g)
    (hf : 0 < f) :
    deriv (fun t ↦ f / (g ^ 2 + k ^ 2 * v ^ 2) * exp (g * t) * ((-k) * v * cos (k * x) - g * sin (k * x))) t - v * deriv (fun x ↦ f / (g ^ 2 + k ^ 2 * v ^ 2) * exp (g * t) * ((-k) * v * cos (k * x) - g * sin (k * x))) x = (-f) * exp (g * t) * sin (k * x) := by
  have hder1 : HasDerivAt (fun t ↦ f / (g ^ 2 + k ^ 2 * v ^ 2) * exp (g * t) * ((-k) * v * cos (k * x) - g * sin (k * x))) _ t :=
    (((hasDerivAt_id' _).const_mul g).exp.const_mul (f / (g ^ 2 + k ^ 2 * v ^ 2))).mul_const ((-k) * v * cos (k * x) - g * sin (k * x))
  have hder2 : HasDerivAt (fun x ↦ f / (g ^ 2 + k ^ 2 * v ^ 2) * exp (g * t) * ((-k) * v * cos (k * x) - g * sin (k * x))) _ x :=
    ((((hasDerivAt_id' _).const_mul k).cos.const_mul ((-k) * v)).fun_sub (((hasDerivAt_id' _).const_mul k).sin.const_mul g)).const_mul (f / (g ^ 2 + k ^ 2 * v ^ 2) * exp (g * t))
  rw [hder1.deriv, hder2.deriv]
  field_simp
  ring

end VelocityDisturbancesOfTwoOpposedElectron
